import Mathlib

/-!
# Depolarisation of an adsorbate dipole layer

Identical adsorbates on a metal form a flat periodic array of point dipoles along the surface normal. They interact through their free-space fields and respond linearly. Each has the moment m0 when isolated and the common moment mu in the array, both counted positive outward; al is the normal polarisability (SI).

Let S be the sum of 1/r³ over the distances r from one site to all others. In the two energy theorems, x = al·S/(4πε₀), a pure number. In the theorem on the density derivative, y is the number of sites per area, and x is al/(4πε₀) times the value of S for an array of the same shape with one site per unit area. There x·(√y)³ is the pure number of the energy theorems, and the work function change is −e·m0/ε₀ times y/(1 + x·(√y)³), with e the elementary charge.
-/

open Real

namespace DepolarisationOfAnAdsorbateDipoleLayer

/-- The energy per adsorbate, as a function of the common moment mu, has zero derivative at mu = m0/(1 + x). -/
theorem energy_stationary_at_depolarised_moment (x m0 al : ℝ) (hx : 0 < x) (hm0 : 0 < m0) (hal : 0 < al) :
    deriv (fun mu ↦ (mu - m0) ^ 2 / (2 * al) + x * mu ^ 2 / (2 * al)) (m0 / (1 + x)) = 0 := by
  have hder : HasDerivAt (fun mu ↦ (mu - m0) ^ 2 / (2 * al) + x * mu ^ 2 / (2 * al)) _ (m0 / (1 + x)) :=
    ((((hasDerivAt_id' _).sub_const m0).fun_pow 2).div_const (2 * al)).fun_add ((((hasDerivAt_id' _).fun_pow 2).const_mul x).div_const (2 * al))
  rw [hder.deriv]
  field_simp
  ring

/-- At the moment m0/(1 + x), the polarisation energy and the dipole interaction energy per adsorbate add up to m0²·x/(2·al·(1 + x)). -/
theorem energy_at_depolarised_moment (x m0 al : ℝ) (hx : 0 < x) (hm0 : 0 < m0) (hal : 0 < al) :
    (m0 / (1 + x) - m0) ^ 2 / (2 * al) + x * (m0 / (1 + x)) ^ 2 / (2 * al) = m0 ^ 2 * x / (2 * al * (1 + x)) := by
  field_simp
  ring

/-- For a fixed array shape, the dipole moment per area divided by m0, y/(1 + X) with X = x·(√y)³, has the derivative (1 − X/2)/(1 + X)² with respect to the site density y. -/
theorem deriv_dipole_moment_per_area_wrt_density (x y : ℝ) (hx : 0 < x) (hy : 0 < y) :
    deriv (fun y ↦ y / (1 + x * (√y) ^ 3)) y = (1 - x * (√y) ^ 3 / 2) / (1 + x * (√y) ^ 3) ^ 2 := by
  have hder : HasDerivAt (fun y ↦ y / (1 + x * (√y) ^ 3)) _ y :=
    (hasDerivAt_id' _).fun_div (((((hasDerivAt_id' _).sqrt (by positivity)).fun_pow 3).const_mul x).const_add 1) (by positivity)
  rw [hder.deriv]
  grind

end DepolarisationOfAnAdsorbateDipoleLayer
